import Mathlib

/-!
# Surface-optical phonons at an oxide–silicon interface: permittivity identities

A polar oxide fills the half-space u < 0 and silicon the half-space u > 0, where u is the coordinate normal to their interface. Vibrations of the oxide ions produce an electric potential that reaches electrons in the silicon. Fields are quasistatic, and the ionic polarisation has a single transverse frequency and no damping.

All permittivities are relative. xs is the permittivity of silicon, taken as independent of frequency. xi is the contribution of the bound electrons to the oxide permittivity, vacuum included (the high-frequency value ε∞). xd is the static permittivity of the oxide minus xi, so xi + xd is the static value. q is the in-plane wave number of the vibration. The potential, scaled to 1 at the interface, varies along the normal as exp(q·u) in the oxide and as exp(−q·u) in silicon.
-/

open Real

namespace SurfaceOpticalPhononsAtAnOxide

/-- At the interface, the slope of exp(q·u) times the high-frequency oxide permittivity xi, minus the slope of exp(−q·u) times the silicon permittivity xs, equals q·(xi + xs). -/
theorem permittivity_weighted_slope_difference_at_interface (q xs xi : ℝ) (hq : 0 < q) (hxs : 0 < xs) (hxi : 0 < xi) :
    xi * deriv (fun u ↦ exp (q * u)) 0 - xs * deriv (fun u ↦ exp ((-q) * u)) 0 = q * (xi + xs) := by
  have hder1 : HasDerivAt (fun u ↦ exp (q * u)) _ 0 :=
    ((hasDerivAt_id' _).const_mul q).exp
  have hder2 : HasDerivAt (fun u ↦ exp ((-q) * u)) _ 0 :=
    ((hasDerivAt_id' _).const_mul (-q)).exp
  rw [hder1.deriv, hder2.deriv]
  simp
  ring

/-- Up to a common factor, the potential energy of the mode has the coefficient 1/xd from the local ionic term and 1/(xi + xs) from the surface charge. Their sum is (xi + xd + xs) / (xd·(xi + xs)). -/
theorem sum_of_ionic_and_surface_charge_energy_coefficients (xs xi xd : ℝ) (hxs : 0 < xs) (hxi : 0 < xi) (hxd : 0 < xd) :
    1 / xd + 1 / (xi + xs) = (xi + xd + xs) / (xd * (xi + xs)) := by
  field_simp
  ring

/-- The permittivity factor in the squared coupling of an electron to the mode, xd/(xi + xs)² times (xi + xs)/(xi + xd + xs), equals 1/(xi + xs) minus 1/(xi + xd + xs). -/
theorem coupling_permittivity_factor_eq_difference_of_reciprocals (xs xi xd : ℝ) (hxs : 0 < xs) (hxi : 0 < xi) (hxd : 0 < xd) :
    xd / (xi + xs) ^ 2 * (xi + xs) / (xi + xd + xs) = 1 / (xi + xs) - 1 / (xi + xd + xs) := by
  field_simp
  ring

end SurfaceOpticalPhononsAtAnOxide
